import Mathlib

/-!
# Tunnelling barrier of a metal–semiconductor contact with a donor sheet

A metal (x < 0) contacts a semiconductor of permittivity ep containing a fully ionised donor sheet of areal density ns; q is the elementary charge. Bias, image force and other charges in the semiconductor are neglected. The conduction band edge U(x), measured from the Fermi level, equals the barrier height ph at x = 0. The sheet lies at depth aa = ep·ph/(q²·ns), where U reaches zero; behind it U = 0. Poisson's equation gives the straight barrier ph·(1 − x/aa), of slope −q²·ns/ep, which is compared with parabolic profiles. The relative depth is u = x/aa.

For effective mass m, the WKB transmission at the Fermi level is exp(−G), with G = (2/ħ)∫√(2mU)dx; let κ = √(2m·ph)/ħ. For donors spread evenly over a thickness w centred on aa, s = w/(2·aa), with 0 < s ≤ 1.
-/

open Real

namespace TunnellingBarrierOfAMetalSemiconductor

/-- The parabolic barrier ph·(1 − x/aa)² with aa = ep·ph/(q²·ns) has slope −2q²·ns/ep at the interface, twice the slope of the straight barrier of the sheet. -/
theorem parabolic_barrier_interface_slope_is_twice_sheet_slope (ph ep q ns : ℝ) (hph : 0 < ph) (hep : 0 < ep) (hq : 0 < q) (hns : 0 < ns) :
    deriv (fun x ↦ ph * (1 - x / (ep * ph / (q ^ 2 * ns))) ^ 2) 0 = (-2) * q ^ 2 * ns / ep := by
  have hder : HasDerivAt (fun x ↦ ph * (1 - x / (ep * ph / (q ^ 2 * ns))) ^ 2) _ 0 :=
    ((((hasDerivAt_id' _).div_const (ep * ph / (q ^ 2 * ns))).const_sub 1).fun_pow 2).const_mul ph
  rw [hder.deriv]
  grind

/-- The parabola stretched to width 2·aa, ph·(1 − x/(2·aa))², has slope −ph/aa at the interface, the same as the straight barrier. -/
theorem stretched_parabola_interface_slope (aa ph : ℝ) (haa : 0 < aa) (hph : 0 < ph) :
    deriv (fun x ↦ ph * (1 - x / (2 * aa)) ^ 2) 0 = (-ph) / aa := by
  have hder : HasDerivAt (fun x ↦ ph * (1 - x / (2 * aa)) ^ 2) _ 0 :=
    ((((hasDerivAt_id' _).div_const (2 * aa)).const_sub 1).fun_pow 2).const_mul ph
  rw [hder.deriv]
  ring

/-- In units of κ·aa, the contributions to the WKB exponent from the undoped stretch, (4/3)(1 − s^(3/2)), and from the doped layer, 2s^(3/2), add up to (4/3)(1 + s^(3/2)/2). -/
theorem broadened_sheet_exponent_contributions_sum (s : ℝ) (hs : 0 < s) :
    4 / 3 * (1 - (√s) ^ 3) + 2 * (√s) ^ 3 = 4 / 3 * (1 + (√s) ^ 3 / 2) := by
  ring

/-- In units of the barrier height, the straight profile 1 − u minus the parabolic profile (1 − u)² equals u(1 − u). -/
theorem straight_minus_parabolic_barrier (u : ℝ) (hu : 0 < u) :
    1 - u - (1 - u) ^ 2 = u * (1 - u) := by
  ring

end TunnellingBarrierOfAMetalSemiconductor
